import Mathlib

/-!
# Reflow of a cross-linking resist before it gels

A cross-linking resist, modelled as an incompressible Newtonian liquid, levels by surface tension until it gels. A film on a rigid substrate at height z=0 has the surface hh+aa·cos(kk·x), with mean thickness hh, small amplitude aa, wavenumber kk and horizontal position x; et is the current uniform viscosity, ga the surface tension. The linearised Stokes flow has vertical velocity W(z)·cos(kk·x) and horizontal velocity −(dW/dz)·sin(kk·x)/kk, with W written out in the theorems.

In a two-cell model the heights are 1+bb and 1−bb times their mean.

A small ripple's final logarithmic decay Λ is proportional to gel time over initial viscosity. At absolute bake temperature Ts these are assumed proportional to exp(Eb/Ts) and exp(Ea/Ts) respectively, Λ's other factors being constant. Ea and Eb are the activation energies of flow and cross-linking respectively, divided by Boltzmann's constant.
-/

open Real

namespace ReflowOfACrossLinkingResist

/-- The vertical velocity W(z)·cos(kk·x) of the ripple flow is zero at the substrate z = 0, for any x > 0. -/
theorem vertical_velocity_vanishes_at_substrate (x kk hh et ga aa : ℝ) (hx : 0 < x) (hkk : 0 < kk) (hhh : 0 < hh) (het : 0 < et)
    (hga : 0 < ga) (haa : 0 < aa) :
    (-ga) * kk * aa / (2 * et * ((cosh (kk * hh)) ^ 2 + (kk * hh) ^ 2)) * ((cosh (kk * hh) + kk * hh * sinh (kk * hh)) * (sinh (kk * 0) - kk * 0 * cosh (kk * 0)) + kk * hh * cosh (kk * hh) * kk * 0 * sinh (kk * 0)) * cos (kk * x) = 0 := by
  norm_num

/-- The horizontal velocity −(dW/dz)·sin(kk·x)/kk of the ripple flow is zero at the substrate z = 0, for any x > 0: the liquid does not slip there. -/
theorem horizontal_velocity_vanishes_at_substrate (x kk hh et ga aa : ℝ) (hx : 0 < x) (hkk : 0 < kk) (hhh : 0 < hh) (het : 0 < et)
    (hga : 0 < ga) (haa : 0 < aa) :
    (-deriv (fun z ↦ (-ga) * kk * aa / (2 * et * ((cosh (kk * hh)) ^ 2 + (kk * hh) ^ 2)) * ((cosh (kk * hh) + kk * hh * sinh (kk * hh)) * (sinh (kk * z) - kk * z * cosh (kk * z)) + kk * hh * cosh (kk * hh) * kk * z * sinh (kk * z))) 0) * sin (kk * x) / kk = 0 := by
  have hder : HasDerivAt (fun z ↦ (-ga) * kk * aa / (2 * et * ((cosh (kk * hh)) ^ 2 + (kk * hh) ^ 2)) * ((cosh (kk * hh) + kk * hh * sinh (kk * hh)) * (sinh (kk * z) - kk * z * cosh (kk * z)) + kk * hh * cosh (kk * hh) * kk * z * sinh (kk * z))) _ 0 :=
    (((((hasDerivAt_id' _).const_mul kk).sinh.fun_sub (((hasDerivAt_id' _).const_mul kk).fun_mul ((hasDerivAt_id' _).const_mul kk).cosh)).const_mul (cosh (kk * hh) + kk * hh * sinh (kk * hh))).fun_add (((hasDerivAt_id' _).const_mul (kk * hh * cosh (kk * hh) * kk)).fun_mul ((hasDerivAt_id' _).const_mul kk).sinh)).const_mul ((-ga) * kk * aa / (2 * et * ((cosh (kk * hh)) ^ 2 + (kk * hh) ^ 2)))
  rw [hder.deriv]
  norm_num

/-- For two cells with relative heights 1 + bb and 1 − bb, the mean of the cubed heights is 1 + 3·bb². -/
theorem two_cell_mean_of_cubed_heights (bb : ℝ) (hbb : 0 < bb) :
    ((1 + bb) ^ 3 + (1 - bb) ^ 3) / 2 = 1 + 3 * bb ^ 2 := by
  ring

/-- The logarithm of the ratio of the Arrhenius factors of gel time, exp(Eb/Ts), and initial viscosity, exp(Ea/Ts), has the derivative (Ea − Eb)/Ts² with respect to the temperature Ts. -/
theorem temperature_derivative_of_log_gel_time_over_viscosity (Ea Eb Ts : ℝ) (hEa : 0 < Ea) (hEb : 0 < Eb) (hTs : 0 < Ts) :
    deriv (fun Ts ↦ log (exp (Eb / Ts) / exp (Ea / Ts))) Ts = (Ea - Eb) / Ts ^ 2 := by
  have hder : HasDerivAt (fun Ts ↦ log (exp (Eb / Ts) / exp (Ea / Ts))) _ Ts :=
    (((hasDerivAt_const _ Eb).fun_div (hasDerivAt_id' _) (by positivity)).exp.fun_div ((hasDerivAt_const _ Ea).fun_div (hasDerivAt_id' _) (by positivity)).exp (by positivity)).log (by positivity)
  rw [hder.deriv]
  field_simp
  ring

end ReflowOfACrossLinkingResist
